import Mathlib

/-!
# Energy of a rectangular dislocation half-loop in a film grain

A dislocation half-loop in a columnar grain of a thin film encloses a rectangular slipped region that starts at the free surface. Its width is w, and its depth down the slope of the slip plane is s. The bottom line has the constant energy wi per length, each of the two side lines wg. The top edge at the surface and the corners cost nothing. The resolved shear stress before slip, tt, is uniform, and bb is the length of the Burgers vector. Eloop is the energy of the half-loop relative to the unslipped state: line energy minus the work term tt·bb·w·s.

For slip across the whole grain, the width is the grain width dd, s is the full slope length of the slip plane from surface to interface, and the stress is tcs = (wi/s + 2·wg/dd)/bb.
-/

open Real

namespace EnergyOfARectangularDislocationHalf

/-- At the resolved shear stress tcs, a loop that spans the grain width dd and the full slope length s has zero energy relative to the unslipped state. -/
theorem full_width_loop_energy_zero_at_tcs (s wi wg dd bb tcs : ℝ) (hs : 0 < s) (hwi : 0 < wi) (hwg : 0 < wg) (hdd : 0 < dd)
    (hbb : 0 < bb) (etcs : tcs = (wi / s + 2 * wg / dd) / bb) :
    2 * wg * s + dd * (wi - tcs * bb * s) = 0 := by
  subst etcs
  field_simp
  ring

/-- For a half-loop of depth wi/(tt·bb), the derivative of the energy with respect to the width w is zero at every positive width. -/
theorem deriv_energy_width_zero_at_critical_depth (w wi wg bb tt : ℝ) (hw : 0 < w) (hwi : 0 < wi) (hwg : 0 < wg) (hbb : 0 < bb)
    (htt : 0 < tt) :
    deriv (fun w ↦ wi * w + 2 * wg * (wi / (tt * bb)) - tt * bb * w * (wi / (tt * bb))) w = 0 := by
  have hder : HasDerivAt (fun w ↦ wi * w + 2 * wg * (wi / (tt * bb)) - tt * bb * w * (wi / (tt * bb))) _ w :=
    (((hasDerivAt_id' _).const_mul wi).add_const (2 * wg * (wi / (tt * bb)))).fun_sub (((hasDerivAt_id' _).const_mul (tt * bb)).mul_const (wi / (tt * bb)))
  rw [hder.deriv]
  field_simp
  ring

/-- For a half-loop of width 2·wg/(tt·bb), the derivative of the energy with respect to the depth s is zero at every positive depth. -/
theorem deriv_energy_depth_zero_at_critical_width (s wi wg bb tt : ℝ) (hs : 0 < s) (hwi : 0 < wi) (hwg : 0 < wg) (hbb : 0 < bb)
    (htt : 0 < tt) :
    deriv (fun s ↦ wi * (2 * wg / (tt * bb)) + 2 * wg * s - tt * bb * (2 * wg / (tt * bb)) * s) s = 0 := by
  have hder : HasDerivAt (fun s ↦ wi * (2 * wg / (tt * bb)) + 2 * wg * s - tt * bb * (2 * wg / (tt * bb)) * s) _ s :=
    (((hasDerivAt_id' _).const_mul (2 * wg)).const_add (wi * (2 * wg / (tt * bb)))).fun_sub ((hasDerivAt_id' _).const_mul (tt * bb * (2 * wg / (tt * bb))))
  rw [hder.deriv]
  field_simp
  ring

/-- The half-loop energy equals 2·wi·wg/(tt·bb) minus tt·bb times the product of two differences: the width w minus 2·wg/(tt·bb), and the depth s minus wi/(tt·bb). -/
theorem loop_energy_eq_constant_sub_product (w s wi wg bb tt Eloop : ℝ) (hw : 0 < w) (hs : 0 < s) (hwi : 0 < wi) (hwg : 0 < wg)
    (hbb : 0 < bb) (htt : 0 < tt) (eEloop : Eloop = wi * w + 2 * wg * s - tt * bb * w * s) :
    Eloop = 2 * wi * wg / (tt * bb) - tt * bb * (w - 2 * wg / (tt * bb)) * (s - wi / (tt * bb)) := by
  subst eEloop
  field_simp
  ring

end EnergyOfARectangularDislocationHalf
